import Mathlib

/-!
# Nucleus size in the critical cooling rate of a small cube of melt

A melt cools in a cube of edge Lx. Crystal nuclei, spheres of critical radius rr, form homogeneously and must fit inside. For 2·rr < Lx their possible centres fill the volume (Lx−2·rr)³. The critical cooling rate for avoiding nucleation is proportional to the available volume averaged over the quench, weighted by the nucleation rate.

In classical nucleation theory a sphere of radius r costs the free energy −(4π/3)·r³·dg + 4π·r²·sg, where dg is the free energy gained per unit crystal volume and sg is the interface free energy per unit area.

At temperature T, with melting temperature Tm, the relative undercooling is u = 1−T/Tm. The model nucleation rate is proportional to exp[−(Es+Bs/u²)/(1−u)]. Here Es is the activation energy for atomic attachment and Bs/u² is the nucleation barrier, both divided by Boltzmann's constant times Tm.
-/

open Real

namespace NucleusSizeInTheCriticalCooling

/-- The fraction (1 − 2·rr/Lx)³ of the cube available to nucleus centres has derivative −6/Lx with respect to the radius rr at rr = 0. -/
theorem centre_fraction_slope_at_zero_radius (Lx : ℝ) (hLx : 0 < Lx) :
    deriv (fun rr ↦ (1 - 2 * rr / Lx) ^ 3) 0 = (-6) / Lx := by
  have hder : HasDerivAt (fun rr ↦ (1 - 2 * rr / Lx) ^ 3) _ 0 :=
    ((((hasDerivAt_id' _).const_mul 2).div_const Lx).const_sub 1).fun_pow 3
  rw [hder.deriv]
  ring

/-- At fixed radius rr, Lx/3 times the derivative of (Lx − 2·rr)³ with respect to the edge Lx equals Lx³·(1 − 2·rr/Lx)². -/
theorem centre_volume_derivative_in_edge (rr Lx : ℝ) (hrr : 0 < rr) (hLx : 0 < Lx) :
    Lx / 3 * deriv (fun Lx ↦ (Lx - 2 * rr) ^ 3) Lx = Lx ^ 3 * (1 - 2 * rr / Lx) ^ 2 := by
  have hder : HasDerivAt (fun Lx ↦ (Lx - 2 * rr) ^ 3) _ Lx :=
    ((hasDerivAt_id' _).sub_const (2 * rr)).fun_pow 3
  rw [hder.deriv]
  field_simp
  ring

/-- At the critical radius 2·sg/dg, the free energy cost of a crystalline sphere equals 16π·sg³/(3·dg²). -/
theorem free_energy_cost_at_critical_radius (sg dg : ℝ) (hsg : 0 < sg) (hdg : 0 < dg) :
    (-4) * π * (2 * sg / dg) ^ 3 * dg / 3 + 4 * π * (2 * sg / dg) ^ 2 * sg = 16 * π * sg ^ 3 / (3 * dg ^ 2) := by
  field_simp
  ring

/-- For u > 0 and u ≠ 1, the negative of the exponent in the nucleation rate, (Es + Bs/u²)/(1 − u), has derivative (Es·u³ − Bs·(2 − 3u))/(u³·(1 − u)²) with respect to the undercooling u. -/
theorem negative_rate_exponent_derivative_in_undercooling (u Bs Es : ℝ) (hu : 0 < u) (hBs : 0 < Bs) (hEs : 0 < Es) (hne : 1 - u ≠ 0)
    (hne1 : u ^ 3 * (1 - u) ^ 2 ≠ 0) :
    deriv (fun u ↦ (Es + Bs / u ^ 2) / (1 - u)) u = (Es * u ^ 3 - Bs * (2 - 3 * u)) / (u ^ 3 * (1 - u) ^ 2) := by
  have hder : HasDerivAt (fun u ↦ (Es + Bs / u ^ 2) / (1 - u)) _ u :=
    (((hasDerivAt_const _ Bs).fun_div ((hasDerivAt_id' _).fun_pow 2) (by positivity)).const_add Es).fun_div ((hasDerivAt_id' _).const_sub 1) hne
  rw [hder.deriv]
  field_simp
  ring

end NucleusSizeInTheCriticalCooling
